import Mathlib

/-!
# Vanishing spin splitting in an InGaN channel: Hartree potential and self-consistency cubic

Electrons of effective mass m and sheet density n occupy one subband of an InGaN channel (permittivity ε) at zero temperature. z is the distance from a hard wall; a remote interface carries polarisation charge −e·Np per area. The Hartree approximation is used with the Fang–Howard envelope √(b³/2)·z·exp(−bz/2), b being an inverse length.

The Hartree potential energy is V_H = (e²n/ε)·f(z), where f(z) = [3 − exp(−bz)(3 + 2bz + (bz)²/2)]/b. In units of e²/ε, the mean polarisation and Hartree energies are 3Np/b and 33n/(16b). Minimising the energy per electron gives the width condition b³ = (48π/aa)(Np + 11n/32), with aa = 4πεħ²/(me²).

The spin-orbit term is [α + γ(bb·k_z² − k²)](σ_x k_y − σ_y k_x), with in-plane wave number k and dimensionless coefficient bb; rr = α/γ. To first order, the Fermi-level splitting vanishes when 2πn − rr − bb·b²/4 = 0.
-/

open Real

namespace VanishingSpinSplittingInAnIngan

/-- For z > 0, the Hartree profile f has the derivative df/dz = exp(−bz)(1 + bz + (bz)²/2). -/
theorem hartree_profile_derivative (z b : ℝ) (hz : 0 < z) (hb : 0 < b) :
    deriv (fun z ↦ (3 - exp ((-b) * z) * (3 + 2 * b * z + (b * z) ^ 2 / 2)) / b) z = exp ((-b) * z) * (1 + b * z + (b * z) ^ 2 / 2) := by
  have hder : HasDerivAt (fun z ↦ (3 - exp ((-b) * z) * (3 + 2 * b * z + (b * z) ^ 2 / 2)) / b) _ z :=
    ((((hasDerivAt_id' _).const_mul (-b)).exp.fun_mul ((((hasDerivAt_id' _).const_mul (2 * b)).const_add 3).fun_add ((((hasDerivAt_id' _).const_mul b).fun_pow 2).div_const 2))).const_sub 3).div_const b
  rw [hder.deriv]
  field_simp
  ring

/-- The Hartree profile f is zero at the wall, z = 0. -/
theorem hartree_profile_vanishes_at_wall (b : ℝ) (hb : 0 < b) :
    (3 - exp ((-b) * 0) * (3 + 2 * b * 0 + (b * 0) ^ 2 / 2)) / b = 0 := by
  norm_num

/-- In units of e²/ε, the mean polarisation energy 3Np/b and half the mean Hartree energy 33n/(16b) add up to 3(Np + 11n/32)/b. -/
theorem polarisation_plus_half_hartree_energy (b n Np : ℝ) (hb : 0 < b) (hn : 0 < n) (hNp : 0 < Np) :
    3 * Np / b + 33 * n / (16 * b) / 2 = 3 * (Np + 11 * n / 32) / b := by
  ring

/-- With the density n = (32/11)(aa·b³/(48π) − Np) from the width condition inserted, the left side 2πn − rr − bb·b²/4 of the zero-splitting condition equals the cubic 4·aa·b³/33 − bb·b²/4 − (rr + 64π·Np/11). -/
theorem eliminating_density_gives_cubic_in_b (b Np aa bb rr : ℝ) (hb : 0 < b) (hNp : 0 < Np) (haa : 0 < aa) (hbb : 0 < bb) :
    2 * π * (32 / 11) * (aa * b ^ 3 / (48 * π) - Np) - rr - bb * b ^ 2 / 4 = 4 * aa * b ^ 3 / 33 - bb * b ^ 2 / 4 - (rr + 64 * π * Np / 11) := by
  field_simp
  ring

end VanishingSpinSplittingInAnIngan
